import Mathlib

/-!
# Cost of a fluorine chamber clean as a function of F atom density

A deposit is cleaned from a well-mixed chamber whose F atom density ns follows the flow (Ls + ks·As)·ns + Ks·ns² without delay. Here Ls·ns is the loss to pump and walls, ks·As·ns the consumption by deposit of area As, and Ks·ns² the volume recombination loss; Ls, ks and Ks are positive constants. Each atom supplied costs pg and each second costs pt. Clearing requires a fixed exposure (the time integral of ns), and the cost per unit exposure is (pg·flow + pt)/ns.

For a deposit with a thin and a thick patch, holding the initially optimal flow fixed after the thin patch clears raises the density to us times its optimal value. The extra cost is pt·t₂·(us − 1)²/us, where t₂ is the duration of this second stage at the optimal density.
-/

open Real

namespace CostOfAFluorineChamberClean

/-- For positive prices, coefficients and deposit area, the derivative of the cost per unit exposure with respect to the F density ns vanishes at ns = √(pt/(pg·Ks)). -/
theorem cost_per_exposure_stationary_at_optimal_density (pg pt Ls ks As Ks : ℝ) (hpg : 0 < pg) (hpt : 0 < pt) (hLs : 0 < Ls) (hks : 0 < ks)
    (hAs : 0 < As) (hKs : 0 < Ks) :
    deriv (fun ns ↦ (pg * ((Ls + ks * As) * ns + Ks * ns ^ 2) + pt) / ns) (√(pt / (pg * Ks))) = 0 := by
  have hder : HasDerivAt (fun ns ↦ (pg * ((Ls + ks * As) * ns + Ks * ns ^ 2) + pt) / ns) _ (√(pt / (pg * Ks))) :=
    (((((hasDerivAt_id' _).const_mul (Ls + ks * As)).fun_add (((hasDerivAt_id' _).fun_pow 2).const_mul Ks)).const_mul pg).add_const pt).fun_div (hasDerivAt_id' _) (by positivity)
  rw [hder.deriv]
  grind

/-- For a positive density ratio us, the factor (us − 1)²/us in the extra cost of holding the flow fixed has derivative 1 − 1/us² with respect to us. -/
theorem deriv_fixed_flow_penalty_factor (us : ℝ) (hus : 0 < us) :
    deriv (fun us ↦ (us - 1) ^ 2 / us) us = 1 - 1 / us ^ 2 := by
  have hder : HasDerivAt (fun us ↦ (us - 1) ^ 2 / us) _ us :=
    (((hasDerivAt_id' _).sub_const 1).fun_pow 2).fun_div (hasDerivAt_id' _) (by positivity)
  rw [hder.deriv]
  field_simp
  ring

end CostOfAFluorineChamberClean
